import Mathlib

/-!
# Spring constants and the shape of a bcc phonon spectrum

In a bcc crystal of identical atoms, harmonic springs act along the bonds: each atom has eight first-neighbour springs of constant p and six second-neighbour springs of constant q. Let x be the angular frequency divided by its highest value. The phonon density of states in x, normalised on (0, 1), is fitted by 1 + a₂P₂(x) + a₄P₄(x), with Legendre polynomials P₂ and P₄ and a₄ = (9/8)(35u₄ − 30u₂ + 3). Here u₂ and u₄ are the means of x² and x⁴. The spring model supplies the premises u₂ = 1/2 and u₄ = 1/4 + 3(8p² + 6q²)/(4(8p + 6q)²). The relative spread η = 12(p − q)²/(4p + 3q)² is the variance of the 14 spring constants divided by their squared mean. The factor c multiplies both spring constants.
-/

open Real

namespace SpringConstantsAndTheShapeOf

/-- For positive spring constants, the coefficient a₄ computed from the moments u₂ and u₄ equals (9/64)(15η − 11), where η is the relative spread of the spring constants. -/
theorem fourth_legendre_coefficient_eq_spread_form (p q : ℝ) (hp : 0 < p) (hq : 0 < q) :
    9 / 8 * (35 * (1 / 4 + 3 * (8 * p ^ 2 + 6 * q ^ 2) / (4 * (8 * p + 6 * q) ^ 2)) - 15 + 3) = 9 / 64 * (15 * 12 * (p - q) ^ 2 / (4 * p + 3 * q) ^ 2 - 11) := by
  field_simp
  ring

/-- Multiplying both positive spring constants by the same positive factor c leaves their relative spread η unchanged. -/
theorem relative_spread_invariant_under_common_scaling (p q c : ℝ) (hp : 0 < p) (hq : 0 < q) (hc : 0 < c) :
    12 * (c * p - c * q) ^ 2 / (4 * c * p + 3 * c * q) ^ 2 = 12 * (p - q) ^ 2 / (4 * p + 3 * q) ^ 2 := by
  field_simp

end SpringConstantsAndTheShapeOf
